import Mathlib

/-!
# Crack length under a flexible template lifted at its edge

A flexible template adheres to a rigid substrate. One edge is lifted by a vertical force, without an edge moment, and a straight separation front runs inward. The template is a linear elastic thin plate in plane strain, with small slope, clamped at the front.

A is the crack length, from the front to the lifted edge. D is the lift of the edge, T the template thickness, and K the plane-strain modulus E/(1 − ν²), with Young's modulus E and Poisson's ratio ν. All four are positive.

Taken as given are the deflection w(x) = D(3Ax² − x³)/(2A³) at distance x from the front and the stored bending energy per unit width, U = KT³D²/(8A³). The energy release rate G is −∂U/∂A at fixed lift. The front is in equilibrium when G equals the separation energy per unit area.
-/

open Real

namespace CrackLengthUnderAFlexibleTemplate

/-- The cubic deflection D(3Ax² − x³)/(2A³), evaluated at the lifted edge x = A, equals the lift D. -/
theorem deflection_at_edge_equals_lift (A D : ℝ) (hA : 0 < A) (hD : 0 < D) :
    D * (3 * A * A ^ 2 - A ^ 3) / (2 * A ^ 3) = D := by
  field_simp
  ring

/-- At fixed lift, minus the derivative of the bending energy KT³D²/(8A³) with respect to the crack length A is the energy release rate G = 3KT³D²/(8A⁴). -/
theorem energy_release_rate_at_fixed_lift (A D K T : ℝ) (hA : 0 < A) (hD : 0 < D) (hK : 0 < K) (hT : 0 < T) :
    -deriv (fun A ↦ K * T ^ 3 * D ^ 2 / (8 * A ^ 3)) A = 3 * K * T ^ 3 * D ^ 2 / (8 * A ^ 4) := by
  have hder : HasDerivAt (fun A ↦ K * T ^ 3 * D ^ 2 / (8 * A ^ 3)) _ A :=
    (hasDerivAt_const _ (K * T ^ 3 * D ^ 2)).fun_div (((hasDerivAt_id' _).fun_pow 3).const_mul 8) (by positivity)
  rw [hder.deriv]
  field_simp
  ring

/-- At fixed lift, the energy release rate G = 3KT³D²/(8A⁴) satisfies A·(∂G/∂A)/G = −4. To first order, its relative change is −4 times the relative change in crack length. -/
theorem release_rate_log_sensitivity_to_crack_length_eq_neg_four (A D K T : ℝ) (hA : 0 < A) (hD : 0 < D) (hK : 0 < K) (hT : 0 < T) :
    A * deriv (fun A ↦ 3 * K * T ^ 3 * D ^ 2 / (8 * A ^ 4)) A / (3 * K * T ^ 3 * D ^ 2 / (8 * A ^ 4)) = -4 := by
  have hder : HasDerivAt (fun A ↦ 3 * K * T ^ 3 * D ^ 2 / (8 * A ^ 4)) _ A :=
    (hasDerivAt_const _ (3 * K * T ^ 3 * D ^ 2)).fun_div (((hasDerivAt_id' _).fun_pow 4).const_mul 8) (by positivity)
  rw [hder.deriv]
  field_simp
  ring

end CrackLengthUnderAFlexibleTemplate
